import Mathlib

/-!
# Localised mode of a cantilever chain: amplitude calibration and third harmonic

Tip displacements in an infinite undamped cantilever chain obey ẍₙ+ω₀²xₙ+D(2xₙ−xₙ₊₁−xₙ₋₁)+αxₙ³=0, with positive coupling D (Dsy) and cubic stiffness α (als), both per unit mass. A broad localised mode xₙ=(−1)ⁿ(uₙcos(ωt)+vₙcos(3ωt)) lies just above the band top ωₜ=√(ω₀²+4D) (wsy). At leading order ω²=ωₜ²+sa², where a is the centre amplitude and s=3α/8.

Two runs give angular frequencies y1, y2 and centre amplitudes p1, p2. The line of ω² against a² through them has slope Sx and intercept Tx, which estimate s and ωₜ². A calibration factor gs multiplies all amplitudes.

At one site, usy is the fundamental amplitude uₙ=Kεφ and vsy the third-harmonic amplitude vₙ. Here ee is ε=√((ω²−ωₜ²)/D), assumed small, Ksy is the amplitude scale K=√(8D/(3α)), and phs is the dimensionless envelope value φ.
-/

open Real

namespace LocalisedModeOfACantileverChain

/-- Multiplying both centre amplitudes by the calibration factor gs divides the two-run slope of ω² against a² by gs². -/
theorem slope_scales_as_inverse_square_of_calibration (gs y1 p1 y2 p2 Sx : ℝ) (hgs : 0 < gs) (hy1 : 0 < y1) (hp1 : 0 < p1) (hy2 : 0 < y2)
    (hp2 : 0 < p2) (hne : p2 ^ 2 - p1 ^ 2 ≠ 0) (hne1 : (gs * p2) ^ 2 - (gs * p1) ^ 2 ≠ 0)
    (eSx : Sx = (y2 ^ 2 - y1 ^ 2) / (p2 ^ 2 - p1 ^ 2)) :
    (y2 ^ 2 - y1 ^ 2) / ((gs * p2) ^ 2 - (gs * p1) ^ 2) = Sx / gs ^ 2 := by
  subst eSx
  field_simp

/-- The intercept of the two-run line of ω² against a², which estimates the squared band-top angular frequency, is unchanged when both centre amplitudes are multiplied by the calibration factor gs. -/
theorem band_top_estimate_independent_of_calibration (gs y1 p1 y2 p2 Sx Tx : ℝ) (hgs : 0 < gs) (hy1 : 0 < y1) (hp1 : 0 < p1) (hy2 : 0 < y2)
    (hp2 : 0 < p2) (hne : p2 ^ 2 - p1 ^ 2 ≠ 0) (hne1 : (gs * p2) ^ 2 - (gs * p1) ^ 2 ≠ 0)
    (eSx : Sx = (y2 ^ 2 - y1 ^ 2) / (p2 ^ 2 - p1 ^ 2)) (eTx : Tx = y1 ^ 2 - Sx * p1 ^ 2) :
    y1 ^ 2 - (y2 ^ 2 - y1 ^ 2) / ((gs * p2) ^ 2 - (gs * p1) ^ 2) * (gs * p1) ^ 2 = Tx := by
  subst eTx eSx
  field_simp

/-- The amplitude vₙ = αuₙ³/(32ωₜ²) satisfies (9ωₜ² − ωₜ²)vₙ = αuₙ³/4, the leading-order balance of the third harmonic with ω set to ωₜ. -/
theorem third_harmonic_amplitude_satisfies_leading_order_balance (ee als Dsy wsy phs Ksy usy vsy : ℝ) (hee : 0 < ee) (hals : 0 < als) (hDsy : 0 < Dsy)
    (hwsy : 0 < wsy) (hphs : 0 < phs) (eKsy : Ksy = √(8 * Dsy / (3 * als)))
    (eusy : usy = Ksy * ee * phs) (evsy : vsy = als * usy ^ 3 / (32 * wsy ^ 2)) :
    (9 * wsy ^ 2 - wsy ^ 2) * vsy = als * usy ^ 3 / 4 := by
  subst evsy eusy eKsy
  field_simp
  ring

end LocalisedModeOfACantileverChain
